import Mathlib

/-!
# Lithium pairing with fixed aluminium acceptors in silicon

Free Li⁺ ions of density f diffuse in aluminium-doped silicon with constant diffusivity and no internal electric field. Acceptors, of uniform total density Ns, and Li–Al pairs, of density pf, are immobile. Each acceptor binds at most one ion, in local equilibrium pf = Ks·f·(Ns − pf) with pairing constant Ks. The total lithium density is Cf = f + pf.

A small modulation of Cf in a slab with impermeable faces decays with time constant τ, or τ₀ in an equally thick slab without aluminium. The retardation is rs = τ/τ₀ − 1, and ws = √(Ks·Ns). In this model z = 1/√rs − √rs is linear in the mean lithium density, with intercept b = 1/ws − ws. The derivatives of z and b enter the propagation of measurement errors to Ks and Ns. The quantities f, Ks, Ns, rs and ws are positive.
-/

open Real

namespace LithiumPairingWithFixedAluminiumAcceptors

/-- The pair density pf = Ks·Ns·f/(1 + Ks·f) satisfies the equilibrium condition Ks·f·(Ns − pf) = pf. -/
theorem pair_density_satisfies_local_equilibrium (f Ks Ns pf : ℝ) (hf : 0 < f) (hKs : 0 < Ks) (hNs : 0 < Ns)
    (epf : pf = Ks * Ns * f / (1 + Ks * f)) :
    Ks * f * (Ns - pf) = pf := by
  subst epf
  field_simp
  ring

/-- The derivative of the total lithium density f + Ks·Ns·f/(1 + Ks·f) with respect to the free density f is 1 + Ks·Ns/(1 + Ks·f)². -/
theorem deriv_total_density_wrt_free_density (f Ks Ns : ℝ) (hf : 0 < f) (hKs : 0 < Ks) (hNs : 0 < Ns) :
    deriv (fun f ↦ f + Ks * Ns * f / (1 + Ks * f)) f = 1 + Ks * Ns / (1 + Ks * f) ^ 2 := by
  have hder : HasDerivAt (fun f ↦ f + Ks * Ns * f / (1 + Ks * f)) _ f :=
    (hasDerivAt_id' _).fun_add (((hasDerivAt_id' _).const_mul (Ks * Ns)).fun_div (((hasDerivAt_id' _).const_mul Ks).const_add 1) (by positivity))
  rw [hder.deriv]
  ring

/-- The derivative of z = 1/√rs − √rs with respect to the retardation rs is −(1 + rs)/(2·(√rs)³). -/
theorem deriv_transformed_retardation (rs : ℝ) (hrs : 0 < rs) :
    deriv (fun rs ↦ 1 / √rs - √rs) rs = (-(1 + rs)) / (2 * (√rs) ^ 3) := by
  have hder : HasDerivAt (fun rs ↦ 1 / √rs - √rs) _ rs :=
    ((hasDerivAt_const _ 1).fun_div ((hasDerivAt_id' _).sqrt (by positivity)) (by positivity)).fun_sub ((hasDerivAt_id' _).sqrt (by positivity))
  rw [hder.deriv]
  field_simp
  rw [Real.sq_sqrt (by positivity)]
  ring

/-- The derivative of the intercept b = 1/ws − ws with respect to ws, multiplied by ws, equals −(ws + 1/ws). -/
theorem w_mul_deriv_intercept (ws : ℝ) (hws : 0 < ws) :
    ws * deriv (fun ws ↦ 1 / ws - ws) ws = -(ws + 1 / ws) := by
  have hder : HasDerivAt (fun ws ↦ 1 / ws - ws) _ ws :=
    ((hasDerivAt_const _ 1).fun_div (hasDerivAt_id' _) (by positivity)).fun_sub (hasDerivAt_id' _)
  rw [hder.deriv]
  field_simp
  ring

end LithiumPairingWithFixedAluminiumAcceptors
